import Mathlib

/-!
# Shot noise and conversion loss of a pumped Schottky mixer

A pumped model junction carries forward current i = i_S·exp(v/w), with voltage v and w = nkT/q (ideality n, Boltzmann constant k, temperature T, elementary charge q). Capacitance, series resistance and reverse current are neglected; shot noise is white. Only the signal and intermediate frequency carry small voltages; other sidebands are shorted.

The conductance is di/dv = ga + 2·gb·cos(ωt) + …, with pump frequency ω, and r = gb/ga. The noise currents at the two frequencies have densities 4kTₐ·ga and cross-density 4kTₐ·gb, where Tₐ = nT/2. The source conductance is gs, and Dsym = ga + gs. Gout is the output conductance and invL the reciprocal of the available conversion loss L. With the output shorted, the diode's noise current density is 4kTₐ·(ga − 2·gb²/Dsym + ga·gb²/Dsym²). The theorems verify calculus and algebra steps in this model.
-/

open Real

namespace ShotNoiseAndConversionLossOf

/-- For positive v and w, the derivative of the diode's exponential factor exp(v/w) with respect to the voltage v is exp(v/w)/w. -/
theorem deriv_diode_exponential (v w : ℝ) (hv : 0 < v) (hw : 0 < w) :
    deriv (fun v ↦ exp (v / w)) v = exp (v / w) / w := by
  have hder : HasDerivAt (fun v ↦ exp (v / w)) _ v :=
    ((hasDerivAt_id' _).div_const w).exp
  rw [hder.deriv]
  ring

/-- The expression ga − 2·gb²/Dsym + ga·gb²/Dsym², the short-circuit output noise density divided by 4kTₐ, equals Gout·(1 − invL), where Gout = ga − gb²/Dsym and invL = gb²·gs/(Dsym²·Gout). -/
theorem output_noise_eq_attenuator_form (ga gb gs Dsym Gout invL : ℝ) (hga : 0 < ga) (hgb : 0 < gb) (hgs : 0 < gs)
    (hne : Dsym ^ 2 * Gout ≠ 0) (eDsym : Dsym = ga + gs) (eGout : Gout = ga - gb ^ 2 / Dsym)
    (einvL : invL = gb ^ 2 * gs / (Dsym ^ 2 * Gout)) :
    ga - 2 * gb ^ 2 / Dsym + ga * gb ^ 2 / Dsym ^ 2 = Gout * (1 - invL) := by
  subst einvL eGout eDsym
  grind

/-- With s = √(1 − r²) and nonzero denominators, the expression (1 + s)(1 + s − r²)/(r²·s), which is the conversion loss at source conductance gs = ga·s, equals (1 + s)/(1 − s). -/
theorem conversion_loss_closed_form (r : ℝ) (hr : 0 < r) (hne : r ^ 2 * √(1 - r ^ 2) ≠ 0) (hne1 : 1 - √(1 - r ^ 2) ≠ 0) :
    (1 + √(1 - r ^ 2)) * (1 + √(1 - r ^ 2) - r ^ 2) / (r ^ 2 * √(1 - r ^ 2)) = (1 + √(1 - r ^ 2)) / (1 - √(1 - r ^ 2)) := by
  grind

end ShotNoiseAndConversionLossOf
